import Mathlib

/-!
# Reset noise and the largest lateral-overflow capacitor of a pixel

A pixel reads large signals on a joined node, formed by floating diffusion and overflow capacitor. Photoelectron numbers are Poisson distributed. The node is a linear capacitor C with independent thermal reset noise of variance kTC/q² in squared electrons; the signal is read against a fixed reference, without other noise.

In the derivative, n is the mean signal in electrons and m = kTC/q². In the other theorems, y is the mean photoelectron number at the handover to the joined node, z the required signal-to-noise ratio there, th = kT/q², and f the largest permitted total capacitance of the node. The factor b is the new handover charge divided by the old. For a changed required ratio, a is the square of old over new ratio, and m = z²/y, with the old ratio as z, is the shot-noise share of the allowed variance.
-/

open Real

namespace ResetNoiseAndTheLargestLateral

/-- At fixed reset-noise variance m, the derivative of the signal-to-noise ratio n/√(n + m) with respect to the signal n is (n + 2m)/(2(n + m)^(3/2)). -/
theorem deriv_signal_to_noise_ratio_wrt_signal (n m : ℝ) (hn : 0 < n) (hm : 0 < m) :
    deriv (fun n ↦ n / √(n + m)) n = (n + 2 * m) / (2 * (√(n + m)) ^ 3) := by
  have hder : HasDerivAt (fun n ↦ n / √(n + m)) _ n :=
    (hasDerivAt_id' _).fun_div (((hasDerivAt_id' _).add_const m).sqrt (by positivity)) (by positivity)
  rw [hder.deriv]
  field_simp
  rw [Real.sq_sqrt (by positivity)]
  ring

/-- For a changed required signal-to-noise ratio, the factor a of the allowed total variance minus the capacitance ratio (a − m)/(1 − m) equals m(1 − a)/(1 − m). -/
theorem variance_factor_sub_capacitance_ratio (a m : ℝ) (ha : 0 < a) (hm : 0 < m) (hne : 1 - m ≠ 0) :
    a - (a - m) / (1 - m) = m * (1 - a) / (1 - m) := by
  field_simp
  ring

/-- When the handover charge changes from y to b·y at fixed temperature and required signal-to-noise ratio, the largest permitted capacitance changes by the factor b(b − z²/y)/(1 − z²/y). -/
theorem max_capacitance_ratio_of_scaled_handover_charge (y z th b f : ℝ) (hy : 0 < y) (hz : 0 < z) (hth : 0 < th) (hb : 0 < b) (hne : f ≠ 0)
    (hne1 : 1 - z ^ 2 / y ≠ 0) (ef : f = (y ^ 2 / z ^ 2 - y) / th) :
    ((b * y) ^ 2 / z ^ 2 - b * y) / th / f = b * (b - z ^ 2 / y) / (1 - z ^ 2 / y) := by
  subst ef
  field_simp

end ResetNoiseAndTheLargestLateral
